import Mathlib

/-!
# Spin singlet of six spin-1 bosons in one spatial mode

N bosonic atoms of spin F = 1, such as sodium-23, all have zero momentum, with N even. The operators a₊†, a₀†, a₋† create atoms with m = +1, 0, −1. The spin singlet is |Ψ⟩ ∝ (a₀†² − 2a₊†a₋†)^(N/2)|vacuum⟩. The theorems treat N = 6.

States are written as polynomials in real variables: x, y, z stand for a₊†, a₀†, a₋†, and the annihilation operators a₊, a₀, a₋ act as ∂/∂x, ∂/∂y, ∂/∂z. The unnormalized singlet is then P = (y² − 2xz)³. The total-spin operators Sz = a₊†a₊ − a₋†a₋ and S₊ = √2(a₊†a₀ + a₀†a₋), in units of ħ, become x ∂/∂x − z ∂/∂z and √2(x ∂/∂y + y ∂/∂z). Each deriv in the theorems is a partial derivative of P with respect to the variable bound by fun.
-/

open Real

namespace SpinSingletOfSixSpinBosons

/-- The six-atom singlet polynomial P = (y² − 2xz)³ satisfies x ∂P/∂x = z ∂P/∂z. In the polynomial representation, this says that Sz annihilates the state. -/
theorem spin_z_annihilates_six_atom_singlet (x y z : ℝ) :
    x * deriv (fun x ↦ (y ^ 2 - 2 * x * z) ^ 3) x = z * deriv (fun z ↦ (y ^ 2 - 2 * x * z) ^ 3) z := by
  have hder1 : HasDerivAt (fun x ↦ (y ^ 2 - 2 * x * z) ^ 3) _ x :=
    ((((hasDerivAt_id' _).const_mul 2).mul_const z).const_sub (y ^ 2)).fun_pow 3
  have hder2 : HasDerivAt (fun z ↦ (y ^ 2 - 2 * x * z) ^ 3) _ z :=
    (((hasDerivAt_id' _).const_mul (2 * x)).const_sub (y ^ 2)).fun_pow 3
  rw [hder1.deriv, hder2.deriv]
  ring

/-- The six-atom singlet polynomial P = (y² − 2xz)³ satisfies x ∂P/∂y = −y ∂P/∂z. In the polynomial representation, this says that the raising operator S₊ annihilates the state. -/
theorem spin_raising_annihilates_six_atom_singlet (x y z : ℝ) :
    x * deriv (fun y ↦ (y ^ 2 - 2 * x * z) ^ 3) y = (-y) * deriv (fun z ↦ (y ^ 2 - 2 * x * z) ^ 3) z := by
  have hder1 : HasDerivAt (fun y ↦ (y ^ 2 - 2 * x * z) ^ 3) _ y :=
    (((hasDerivAt_id' _).fun_pow 2).sub_const (2 * x * z)).fun_pow 3
  have hder2 : HasDerivAt (fun z ↦ (y ^ 2 - 2 * x * z) ^ 3) _ z :=
    (((hasDerivAt_id' _).const_mul (2 * x)).const_sub (y ^ 2)).fun_pow 3
  rw [hder1.deriv, hder2.deriv]
  ring

end SpinSingletOfSixSpinBosons
